import Mathlib

/-!
# Radiation loss in a steady-state conductivity measurement

A straight bar of length L and cross-sectional area A stands in vacuum. A heater feeds the power Q into the end x = 0, and the end x = L is held at the ambient temperature T (absolute). The state is steady, the thermal conductivity k is constant, and the side surface is grey and radiates to surroundings at T. The excess of the bar's temperature over T is called t in the radiation law. The product of emissivity and Stefan–Boltzmann constant is es. For the temperature profile the radiative loss is linearised to h = 4·es·T³ per unit area and unit excess temperature. With the perimeter P of the cross-section, m = √(hP/(kA)) is an inverse length. For a round wire, dd is the diameter.
-/

open Real

namespace RadiationLossInASteadyState

/-- The net radiative loss per unit area, es·((T + t)⁴ − T⁴), equals the linear loss 4·es·T³·t times a cubic polynomial in t/T. -/
theorem net_radiative_loss_eq_linear_term_times_correction (T t es : ℝ) (hT : 0 < T) (ht : 0 < t) (hes : 0 < es) :
    es * ((T + t) ^ 4 - T ^ 4) = 4 * es * T ^ 3 * t * (1 + 3 * (t / T) / 2 + (t / T) ^ 2 + (t / T) ^ 3 / 4) := by
  field_simp
  ring

/-- For the excess temperature profile Q·sinh(m(L − x))/(k·A·m·cosh(mL)), the heat flow given by Fourier's law at x = 0 equals the heater power Q. -/
theorem profile_heat_flow_at_heater_eq_power (L m k A Q : ℝ) (hL : 0 < L) (hm : 0 < m) (hk : 0 < k) (hA : 0 < A) (hQ : 0 < Q) :
    (-k) * A * deriv (fun x ↦ Q * sinh (m * (L - x)) / (k * A * m * cosh (m * L))) 0 = Q := by
  have hder : HasDerivAt (fun x ↦ Q * sinh (m * (L - x)) / (k * A * m * cosh (m * L))) _ 0 :=
    ((((hasDerivAt_id' _).const_sub L).const_mul m).sinh.const_mul Q).div_const (k * A * m * cosh (m * L))
  rw [hder.deriv]
  field_simp
  ring

/-- The same profile gives zero excess temperature at the sink, x = L. -/
theorem profile_excess_temperature_at_sink_eq_zero (L m k A Q : ℝ) (hL : 0 < L) (hm : 0 < m) (hk : 0 < k) (hA : 0 < A) (hQ : 0 < Q) :
    Q * sinh (m * (L - L)) / (k * A * m * cosh (m * L)) = 0 := by
  norm_num

/-- The apparent conductivity, Q·L divided by A and by the profile's excess temperature at the hot end, equals k·m·L/tanh(mL). -/
theorem apparent_conductivity_eq_mul_div_tanh (L m k A Q : ℝ) (hL : 0 < L) (hm : 0 < m) (hk : 0 < k) (hA : 0 < A) (hQ : 0 < Q)
    (hne : A * (Q * sinh (m * (L - 0)) / (k * A * m * cosh (m * L))) ≠ 0) :
    Q * L / (A * (Q * sinh (m * (L - 0)) / (k * A * m * cosh (m * L)))) = k * m * L / tanh (m * L) := by
  simp only [Real.sinh_eq, Real.cosh_eq, Real.tanh_eq_sinh_div_cosh]
  field_simp
  ring

/-- For a round wire of diameter dd, the small-loss conductivity correction hPL²/(3A) equals 16·es·T³·L²/(3·dd). -/
theorem small_loss_correction_for_round_wire (L T es dd : ℝ) (hL : 0 < L) (hT : 0 < T) (hes : 0 < es) (hdd : 0 < dd) :
    4 * es * T ^ 3 * (π * dd) * L ^ 2 / (3 * (π * dd ^ 2 / 4)) = 16 * es * T ^ 3 * L ^ 2 / (3 * dd) := by
  field_simp
  ring

end RadiationLossInASteadyState
